import Mathlib

/-!
# Kink tunnelling in a quartic double well for ring puckering

Ring puckering is modelled by a coordinate x with reduced mass mm in the potential V = V₀(x²/aa² − 1)², with minima at ±aa. The small-oscillation angular frequency is w, so V₀ = mm·w²·aa²/8. A kink, the least-action path between the wells in imaginary time t, has action S₀; ss = S₀/ħ, and z = x√(mm·w/ħ).

With M the fluctuation operator about the kink and λ > 0 a shift, (M + λ)ψ = 0 has the solution ψ = exp(kap·u)(3tanh²u − 3kap·tanh u + kap² − 1), where u = w·t/2 and kap = √(4 + 4λ/w²).

For large ss, long imaginary time τ and well-separated, noninteracting kinks of weight K per unit time, the ratio of opposite-well to same-well propagators is R = tanh y, with y = Kτ. An error σ(R) gives K the first-order relative error σ(R)·cosh²y/y.
-/

open Real

namespace KinkTunnellingInAQuarticDouble

/-- The expression (2/3)·mm·w·aa² for the kink action equals 16V₀/(3w), where V₀ = mm·w²·aa²/8 is the barrier height. -/
theorem kink_action_in_terms_of_barrier_height (w mm aa : ℝ) (hw : 0 < w) (hmm : 0 < mm) (haa : 0 < aa) :
    2 * mm * w * aa ^ 2 / 3 = 16 * (mm * w ^ 2 * aa ^ 2 / 8) / (3 * w) := by
  field_simp
  ring

/-- The factor 3tanh²u − 3kap·tanh u + kap² − 1 of the fluctuation solution, with tanh u replaced by +1, divided by the same factor with tanh u replaced by −1, equals (kap − 1)(kap − 2)/[(kap + 1)(kap + 2)]. -/
theorem fluctuation_solution_bracket_ratio (kap : ℝ) (hkap : 0 < kap) (hne : 3 * (-1) ^ 2 - 3 * kap * (-1) + kap ^ 2 - 1 ≠ 0) :
    (3 * 1 ^ 2 - 3 * kap * 1 + kap ^ 2 - 1) / (3 * (-1) ^ 2 - 3 * kap * (-1) + kap ^ 2 - 1) = (kap - 1) * (kap - 2) / ((kap + 1) * (kap + 2)) := by
  ring

/-- For y > 0, the factor cosh²y/y in the relative error of the kink weight has the logarithmic derivative 2·tanh y − 1/y with respect to y. -/
theorem log_derivative_of_kink_weight_error_factor (y : ℝ) (hy : 0 < y) :
    deriv (fun y ↦ log ((cosh y) ^ 2 / y)) y = 2 * tanh y - 1 / y := by
  have hder : HasDerivAt (fun y ↦ log ((cosh y) ^ 2 / y)) _ y :=
    (((hasDerivAt_id' _).cosh.fun_pow 2).fun_div (hasDerivAt_id' _) (by positivity)).log (by positivity)
  rw [hder.deriv]
  simp only [Real.sinh_eq, Real.cosh_eq, Real.tanh_eq_sinh_div_cosh]
  field_simp
  ring

/-- The double-well potential in units of ħw, written in the scaled coordinate z as (3ss/16)(2z²/(3ss) − 1)², equals −z²/4 + z⁴/(12ss) + 3ss/16 for positive z and ss. -/
theorem scaled_double_well_potential_expansion (z ss : ℝ) (hz : 0 < z) (hss : 0 < ss) :
    3 * ss / 16 * (2 * z ^ 2 / (3 * ss) - 1) ^ 2 = (-z ^ 2) / 4 + z ^ 4 / (12 * ss) + 3 * ss / 16 := by
  field_simp
  ring

end KinkTunnellingInAQuarticDouble
